import Mathlib

/-!
# MOSFET scaling: field, saturated current and drain depletion width

A MOSFET is shrunk: lengths, including channel length Ls and width ww, are divided by kk, voltages are multiplied by al/kk, doping by al·kk, and oxide capacitance per area cc by kk. Mobility m0 and critical field Ec0 stay fixed. Carriers have speed m0·E/(1 + E/Ec0) up to field E = Ec0 and m0·Ec0/2 above. Vo is the overdrive (gate voltage minus threshold), Vsat the drain-end channel potential at saturation onset, cur and curs the saturated currents before and after scaling, and uu = Vo/(Ec0·Ls). The sample potential A·sin(x/Ls)·exp(−y/Ls) + G·y²/2, with coordinates x, y and coefficient A, has constant Laplacian G. For a one-sided abrupt drain junction reverse-biased at the supply, b is the unscaled built-in potential over the original supply, w = 1/b, and sv = kk/al.
-/

open Real

namespace MosfetScalingFieldSaturatedCurrentAnd

/-- For the sample potential, scaling lengths by 1/kk and voltages by al/kk multiplies the y-derivative of the potential by al at corresponding points. -/
theorem scaled_sample_potential_y_derivative (x y kk al G A Ls : ℝ) (hx : 0 < x) (hy : 0 < y) (hkk : 0 < kk) (hal : 0 < al)
    (hG : 0 < G) (hA : 0 < A) (hLs : 0 < Ls) :
    deriv (fun y ↦ al / kk * (A * sin (kk * x / Ls) * exp ((-(kk * y)) / Ls) + G * (kk * y) ^ 2 / 2)) y = al * deriv (fun y ↦ A * sin (kk * x / Ls) * exp ((-y) / Ls) + G * y ^ 2 / 2) (kk * y) := by
  have hder1 : HasDerivAt (fun y ↦ al / kk * (A * sin (kk * x / Ls) * exp ((-(kk * y)) / Ls) + G * (kk * y) ^ 2 / 2)) _ y :=
    (((((hasDerivAt_id' _).const_mul kk).fun_neg.div_const Ls).exp.const_mul (A * sin (kk * x / Ls))).fun_add (((((hasDerivAt_id' _).const_mul kk).fun_pow 2).const_mul G).div_const 2)).const_mul (al / kk)
  have hder2 : HasDerivAt (fun y ↦ A * sin (kk * x / Ls) * exp ((-y) / Ls) + G * y ^ 2 / 2) _ (kk * y) :=
    (((hasDerivAt_id' _).fun_neg.div_const Ls).exp.const_mul (A * sin (kk * x / Ls))).fun_add ((((hasDerivAt_id' _).fun_pow 2).const_mul G).div_const 2)
  rw [hder1.deriv, hder2.deriv]
  field_simp

/-- With Vsat = Vo/(1 + Vo/(Ec0·Ls)), the drain-end expression (Vo − Vsat)·Ec0/2 for the saturated current divided by m0·cc·ww equals Vo²/(2·Ls·(1 + Vo/(Ec0·Ls))). -/
theorem saturated_current_closed_form (Ls Vo Ec0 Vsat : ℝ) (hLs : 0 < Ls) (hVo : 0 < Vo) (hEc0 : 0 < Ec0)
    (eVsat : Vsat = Vo / (1 + Vo / (Ec0 * Ls))) :
    (Vo - Vsat) * Ec0 / 2 = Vo ^ 2 / (2 * Ls * (1 + Vo / (Ec0 * Ls))) := by
  subst eVsat
  field_simp
  ring

/-- Scaling with field factor al multiplies the saturated current by (al²/kk)·(1 + u)/(1 + al·u), where u = Vo/(Ec0·Ls). -/
theorem saturated_current_ratio_general_scaling (kk al Ls Vo Ec0 m0 cc ww cur curs : ℝ) (hkk : 0 < kk) (hal : 0 < al) (hLs : 0 < Ls)
    (hVo : 0 < Vo) (hEc0 : 0 < Ec0) (hm0 : 0 < m0) (hcc : 0 < cc) (hww : 0 < ww)
    (ecur : cur = m0 * cc * ww / Ls * Vo ^ 2 / (2 * (1 + Vo / (Ec0 * Ls))))
    (ecurs : curs = m0 * (kk * cc) * (ww / kk) / (Ls / kk) * (al * Vo / kk) ^ 2 / (2 * (1 + al * Vo / kk / (Ec0 * (Ls / kk))))) :
    curs / cur = al ^ 2 / kk * (1 + Vo / (Ec0 * Ls)) / (1 + al * Vo / (Ec0 * Ls)) := by
  subst ecurs ecur
  field_simp

/-- Under constant-field scaling (al = 1), the saturated current is divided by kk, whatever the value of Vo/(Ec0·Ls). -/
theorem saturated_current_ratio_constant_field (kk Ls Vo Ec0 m0 cc ww cur : ℝ) (hkk : 0 < kk) (hLs : 0 < Ls) (hVo : 0 < Vo)
    (hEc0 : 0 < Ec0) (hm0 : 0 < m0) (hcc : 0 < cc) (hww : 0 < ww)
    (ecur : cur = m0 * cc * ww / Ls * Vo ^ 2 / (2 * (1 + Vo / (Ec0 * Ls)))) :
    m0 * (kk * cc) * (ww / kk) / (Ls / kk) * (1 * Vo / kk) ^ 2 / (2 * (1 + 1 * Vo / kk / (Ec0 * (Ls / kk)))) / cur = 1 / kk := by
  subst ecur
  field_simp

/-- The factor (1 + uu)/(1 + al·uu) in the current ratio has derivative 1 − al with respect to uu at uu = 0. -/
theorem velocity_saturation_factor_slope_at_zero (al : ℝ) (hal : 0 < al) (hne : 1 + al * 0 ≠ 0) :
    deriv (fun uu ↦ (1 + uu) / (1 + al * uu)) 0 = 1 - al := by
  have hder : HasDerivAt (fun uu ↦ (1 + uu) / (1 + al * uu)) _ 0 :=
    ((hasDerivAt_id' _).const_add 1).fun_div (((hasDerivAt_id' _).const_mul al).const_add 1) (by positivity)
  rw [hder.deriv]
  ring

/-- At al = 1, the logarithm of the al-dependent part of the current ratio, al²·(1 + uu)/(1 + al·uu), has derivative (2 + uu)/(1 + uu) with respect to al. -/
theorem current_exponent_in_field_factor (uu : ℝ) (huu : 0 < uu) :
    deriv (fun al ↦ log (al ^ 2 * ((1 + uu) / (1 + al * uu)))) 1 = (2 + uu) / (1 + uu) := by
  have hder : HasDerivAt (fun al ↦ log (al ^ 2 * ((1 + uu) / (1 + al * uu)))) _ 1 :=
    (((hasDerivAt_id' _).fun_pow 2).fun_mul ((hasDerivAt_const _ (1 + uu)).fun_div (((hasDerivAt_id' _).mul_const uu).const_add 1) (by positivity))).log (by positivity)
  rw [hder.deriv]
  field_simp
  ring

/-- The ratio of the scaled device's drain depletion width to its target, the original width divided by kk, is √((1 + sv·b)/(1 + b)). Its derivative with respect to b at b = 0 is (sv − 1)/2. -/
theorem depletion_width_ratio_slope_small_built_in (sv : ℝ) (hsv : 0 < sv) :
    deriv (fun b ↦ √((1 + sv * b) / (1 + b))) 0 = (sv - 1) / 2 := by
  have hder : HasDerivAt (fun b ↦ √((1 + sv * b) / (1 + b))) _ 0 :=
    ((((hasDerivAt_id' _).const_mul sv).const_add 1).fun_div ((hasDerivAt_id' _).const_add 1) (by positivity)).sqrt (by positivity)
  rw [hder.deriv]
  norm_num

/-- The ratio of the drain depletion width to its target, divided by √sv and written in terms of w = 1/b, is √((1 + w/sv)/(1 + w)). Its derivative with respect to w at w = 0 is −(1 − 1/sv)/2. -/
theorem depletion_width_ratio_slope_large_built_in (sv : ℝ) (hsv : 0 < sv) :
    deriv (fun w ↦ √((1 + w / sv) / (1 + w))) 0 = (-(1 - 1 / sv)) / 2 := by
  have hder : HasDerivAt (fun w ↦ √((1 + w / sv) / (1 + w))) _ 0 :=
    ((((hasDerivAt_id' _).div_const sv).const_add 1).fun_div ((hasDerivAt_id' _).const_add 1) (by positivity)).sqrt (by positivity)
  rw [hder.deriv]
  norm_num

end MosfetScalingFieldSaturatedCurrentAnd
